import Mathlib

/-!
# Washout and a second-order reaction in a stirred flow vessel

A stirred vessel of constant gas volume has equal, constant feed and effluent flows and a constant feed composition. The gas has the same composition everywhere inside and in the effluent. A reaction invariant z is a linear combination of the concentrations that no reaction changes. Its value is zi in the feed and zs in the vessel at time zero; ts is the time and ta the residence time, gas volume divided by flow.

The second theorem concerns the water-gas shift, CO + H₂O ⇌ CO₂ + H₂, with an assumed net rate k₂c² per gas volume, where c is the CO concentration. The vessel contains no CO at the start, and k₂ times the feed concentration of CO times the residence time equals 2. Here u is the time divided by the residence time, and x is c divided by its feed value.
-/

open Real

namespace WashoutAndASecondOrderReaction

/-- The exponential washout law z = zi + (zs − zi) exp(−ts/ta) satisfies the flow balance of a reaction invariant, dz/dts = (zi − z)/ta, at every positive time. -/
theorem washout_law_satisfies_invariant_balance (ts ta zi zs : ℝ) (hts : 0 < ts) (hta : 0 < ta) :
    deriv (fun ts ↦ zi + (zs - zi) * exp ((-ts) / ta)) ts = (zi - (zi + (zs - zi) * exp ((-ts) / ta))) / ta := by
  have hder : HasDerivAt (fun ts ↦ zi + (zs - zi) * exp ((-ts) / ta)) _ ts :=
    (((hasDerivAt_id' _).fun_neg.div_const ta).exp.const_mul (zs - zi)).const_add zi
  rw [hder.deriv]
  ring

/-- The relative CO concentration x = (1 − exp(−3u))/(2 + exp(−3u)) satisfies the balance with feed, effluent and second-order consumption, dx/du = 1 − x − 2x², at every positive u. -/
theorem relative_co_concentration_satisfies_second_order_balance (u : ℝ) (hu : 0 < u) :
    deriv (fun u ↦ (1 - exp ((-3) * u)) / (2 + exp ((-3) * u))) u = 1 - (1 - exp ((-3) * u)) / (2 + exp ((-3) * u)) - 2 * ((1 - exp ((-3) * u)) / (2 + exp ((-3) * u))) ^ 2 := by
  have hder : HasDerivAt (fun u ↦ (1 - exp ((-3) * u)) / (2 + exp ((-3) * u))) _ u :=
    (((hasDerivAt_id' _).const_mul (-3)).exp.const_sub 1).fun_div (((hasDerivAt_id' _).const_mul (-3)).exp.const_add 2) (by positivity)
  rw [hder.deriv]
  field_simp
  ring

end WashoutAndASecondOrderReaction
